import Mathlib

/-!
# Scaling of a logic gate's delay with capacitance and input ramp time

A logic gate with supply voltage Vd discharges a constant total capacitance Cq, without input coupling, while its input rises linearly over time tr. Iq is the current with input and output at Vd; t is time, ss = t/tr, uu = output voltage/Vd, and lam = Cq·Vd/(Iq·tr). The delay between the midpoint crossings of input and output has the form tr·F(lam). kk is a scale factor, tref a reference ramp time.

Three separate examples appear: the linear current Iq·(uu + ss − 1) during the ramp; the illustrative curve F(lam) = ln(1 + lam); and a product model with current Iq·a·b. There a is zero until input/Vd reaches th (threshold voltage/Vd), then rises linearly to 1; b = tanh(uu/kap)/tanh(1/kap), with kap = knee voltage/Vd; Kk is the integral of 1/b over uu from 1/2 to 1.
-/

open Real

namespace ScalingOfALogicGateS

/-- The output voltage Vd·uu with uu = 1 − t/tr + lam·(1 − exp(−t·Iq/(Cq·Vd))) satisfies the discharge equation for the linear current: Cq times its time derivative equals −Iq·(uu + t/tr − 1). -/
theorem linear_current_waveform_solves_discharge_equation (t tr Cq Vd Iq : ℝ) (ht : 0 < t) (htr : 0 < tr) (hCq : 0 < Cq) (hVd : 0 < Vd)
    (hIq : 0 < Iq) :
    Cq * deriv (fun t ↦ Vd * (1 - t / tr + Cq * Vd / (Iq * tr) * (1 - exp ((-t) * Iq / (Cq * Vd))))) t = (-Iq) * (1 - t / tr + Cq * Vd / (Iq * tr) * (1 - exp ((-t) * Iq / (Cq * Vd))) + t / tr - 1) := by
  have hder : HasDerivAt (fun t ↦ Vd * (1 - t / tr + Cq * Vd / (Iq * tr) * (1 - exp ((-t) * Iq / (Cq * Vd))))) _ t :=
    ((((hasDerivAt_id' _).div_const tr).const_sub 1).fun_add (((((hasDerivAt_id' _).fun_neg.mul_const Iq).div_const (Cq * Vd)).exp.const_sub 1).const_mul (Cq * Vd / (Iq * tr)))).const_mul Vd
  rw [hder.deriv]
  field_simp
  ring

/-- Substituting t = ss·tr and Cq = lam·Iq·tr/Vd turns the normalized output for the linear current into 1 − ss + lam·(1 − exp(−ss/lam)), which depends on ss and lam alone. -/
theorem linear_current_waveform_in_dimensionless_form (tr Vd Iq ss lam : ℝ) (htr : 0 < tr) (hVd : 0 < Vd) (hIq : 0 < Iq) (hss : 0 < ss)
    (hlam : 0 < lam) :
    1 - ss * tr / tr + lam * Iq * tr / Vd * Vd / (Iq * tr) * (1 - exp ((-(ss * tr)) * Iq / (lam * Iq * tr / Vd * Vd))) = 1 - ss + lam * (1 - exp ((-ss) / lam)) := by
  field_simp

/-- The waveform uu = 1 − ss + lam·(1 − exp(−ss/lam)) satisfies the normalized discharge equation lam·d(uu)/d(ss) = −(uu + ss − 1). -/
theorem linear_current_waveform_solves_normalized_equation (ss lam : ℝ) (hss : 0 < ss) (hlam : 0 < lam) :
    lam * deriv (fun ss ↦ 1 - ss + lam * (1 - exp ((-ss) / lam))) ss = -(1 - ss + lam * (1 - exp ((-ss) / lam)) + ss - 1) := by
  have hder : HasDerivAt (fun ss ↦ 1 - ss + lam * (1 - exp ((-ss) / lam))) _ ss :=
    ((hasDerivAt_id' _).const_sub 1).fun_add ((((hasDerivAt_id' _).fun_neg.div_const lam).exp.const_sub 1).const_mul lam)
  rw [hder.deriv]
  field_simp
  ring

/-- For the illustrative delay tr·ln(1 + lam), multiplying both the capacitance and the ramp time by kk > 0 multiplies the delay by kk. -/
theorem log_delay_scales_with_capacitance_and_ramp_time (tr Cq Vd Iq kk : ℝ) (htr : 0 < tr) (hCq : 0 < Cq) (hVd : 0 < Vd) (hIq : 0 < Iq)
    (hkk : 0 < kk) :
    kk * tr * log (1 + kk * Cq * Vd / (Iq * kk * tr)) = kk * tr * log (1 + Cq * Vd / (Iq * tr)) := by
  field_simp

/-- For the illustrative delay tr·ln(1 + lam), the delay at capacitance Cq and ramp time tr equals tr/tref times the delay at capacitance Cq·tref/tr and ramp time tref. -/
theorem log_delay_from_reference_ramp_time (tr Cq Vd Iq tref : ℝ) (htr : 0 < tr) (hCq : 0 < Cq) (hVd : 0 < Vd) (hIq : 0 < Iq)
    (htref : 0 < tref) :
    tr / tref * tref * log (1 + Cq * tref / tr * Vd / (Iq * tref)) = tr * log (1 + Cq * Vd / (Iq * tr)) := by
  field_simp

/-- For F(lam) = ln(1 + lam), Cq times the derivative of the delay with respect to Cq equals tr·lam·F′(lam). -/
theorem log_delay_sensitivity_to_capacitance (tr Cq Vd Iq : ℝ) (htr : 0 < tr) (hCq : 0 < Cq) (hVd : 0 < Vd) (hIq : 0 < Iq) :
    Cq * deriv (fun Cq ↦ tr * log (1 + Cq * Vd / (Iq * tr))) Cq = tr * (Cq * Vd / (Iq * tr)) * deriv (fun lam ↦ log (1 + lam)) (Cq * Vd / (Iq * tr)) := by
  have hder1 : HasDerivAt (fun Cq ↦ tr * log (1 + Cq * Vd / (Iq * tr))) _ Cq :=
    (((((hasDerivAt_id' _).mul_const Vd).div_const (Iq * tr)).const_add 1).log (by positivity)).const_mul tr
  have hder2 : HasDerivAt (fun lam ↦ log (1 + lam)) _ (Cq * Vd / (Iq * tr)) :=
    ((hasDerivAt_id' _).const_add 1).log (by positivity)
  rw [hder1.deriv, hder2.deriv]
  ring

/-- For F(lam) = ln(1 + lam), tr times the derivative of the delay with respect to tr equals tr·(F(lam) − lam·F′(lam)). -/
theorem log_delay_sensitivity_to_ramp_time (tr Cq Vd Iq : ℝ) (htr : 0 < tr) (hCq : 0 < Cq) (hVd : 0 < Vd) (hIq : 0 < Iq) :
    tr * deriv (fun tr ↦ tr * log (1 + Cq * Vd / (Iq * tr))) tr = tr * (log (1 + Cq * Vd / (Iq * tr)) - Cq * Vd / (Iq * tr) * deriv (fun lam ↦ log (1 + lam)) (Cq * Vd / (Iq * tr))) := by
  have hder1 : HasDerivAt (fun tr ↦ tr * log (1 + Cq * Vd / (Iq * tr))) _ tr :=
    (hasDerivAt_id' _).fun_mul ((((hasDerivAt_const _ (Cq * Vd)).fun_div ((hasDerivAt_id' _).const_mul Iq) (by positivity)).const_add 1).log (by positivity))
  have hder2 : HasDerivAt (fun lam ↦ log (1 + lam)) _ (Cq * Vd / (Iq * tr)) :=
    ((hasDerivAt_id' _).const_add 1).log (by positivity)
  rw [hder1.deriv, hder2.deriv]
  field_simp
  ring

/-- For the illustrative delay tr·ln(1 + lam), Cq times its derivative with respect to Cq plus tr times its derivative with respect to tr equals the delay itself. -/
theorem log_delay_weighted_sensitivities_sum_to_delay (tr Cq Vd Iq : ℝ) (htr : 0 < tr) (hCq : 0 < Cq) (hVd : 0 < Vd) (hIq : 0 < Iq) :
    Cq * deriv (fun Cq ↦ tr * log (1 + Cq * Vd / (Iq * tr))) Cq + tr * deriv (fun tr ↦ tr * log (1 + Cq * Vd / (Iq * tr))) tr = tr * log (1 + Cq * Vd / (Iq * tr)) := by
  have hder1 : HasDerivAt (fun Cq ↦ tr * log (1 + Cq * Vd / (Iq * tr))) _ Cq :=
    (((((hasDerivAt_id' _).mul_const Vd).div_const (Iq * tr)).const_add 1).log (by positivity)).const_mul tr
  have hder2 : HasDerivAt (fun tr ↦ tr * log (1 + Cq * Vd / (Iq * tr))) _ tr :=
    (hasDerivAt_id' _).fun_mul ((((hasDerivAt_const _ (Cq * Vd)).fun_div ((hasDerivAt_id' _).const_mul Iq) (by positivity)).const_add 1).log (by positivity))
  rw [hder1.deriv, hder2.deriv]
  field_simp
  ring

/-- For positive uu and kap, the derivative of kap·ln(sinh(uu/kap)) with respect to uu is 1/tanh(uu/kap), which is the product model's 1/b up to a constant factor. -/
theorem antiderivative_of_reciprocal_tanh (uu kap : ℝ) (huu : 0 < uu) (hkap : 0 < kap) :
    deriv (fun uu ↦ kap * log (sinh (uu / kap))) uu = 1 / tanh (uu / kap) := by
  have hder : HasDerivAt (fun uu ↦ kap * log (sinh (uu / kap))) _ uu :=
    (((hasDerivAt_id' _).div_const kap).sinh.log (by positivity)).const_mul kap
  rw [hder.deriv]
  rw [Real.tanh_eq_sinh_div_cosh]
  field_simp

/-- With the normalized delay F = th/2 + Kk·lam, the normalized crossing time F + 1/2 satisfies (F + 1/2) − (1 + th)/2 = Kk·lam. This is the product model's condition for an output that crosses its midpoint after the ramp. -/
theorem linear_delay_branch_satisfies_crossing_condition (lam Kk th : ℝ) (hlam : 0 < lam) (hKk : 0 < Kk) (hth : 0 < th) :
    th / 2 + Kk * lam + 1 / 2 - (1 + th) / 2 = Kk * lam := by
  ring

/-- At lam = (1 − th)/(2·Kk), the product model's linear branch th/2 + Kk·lam equals 1/2, the normalized delay of an output that crosses its midpoint just as the ramp ends. -/
theorem linear_delay_branch_is_half_at_ramp_end (Kk th : ℝ) (hKk : 0 < Kk) (hth : 0 < th) :
    th / 2 + Kk * ((1 - th) / (2 * Kk)) = 1 / 2 := by
  field_simp
  ring

end ScalingOfALogicGateS
